import Mathlib

/-!
# Edge-position noise in a photoresist with a light-insensitive quencher

In a photoresist, light generates acid, and a uniform quencher unaffected by light neutralises it one to one and to completion. The acid and quencher counts in a fixed averaging volume are independent and Poisson distributed. The line edge lies where the net acid count, acid minus quencher, equals a threshold T.

At the nominal edge, a is the mean acid count and q the mean quencher count, so a = T + q. L = (1/a)(da/dx) is the log-slope of the mean acid count there, with x the position perpendicular to the edge, pointing towards higher exposure. To first order in the fluctuation of the net acid, which is taken as unchanged across the small edge displacement, the variance of the edge position is (a + q)/(aL)² = (2a − T)/(aL)².
-/

open Real

namespace EdgePositionNoiseInAPhotoresist

/-- At fixed threshold and log-slope, the derivative of the edge-position variance (2a − T)/(aL)² with respect to the mean acid count a is −2(a − T)/(a³L²). -/
theorem deriv_edge_variance_wrt_acid_count_at_fixed_threshold (a T L : ℝ) (ha : 0 < a) (hT : 0 < T) (hL : 0 < L) :
    deriv (fun a ↦ (2 * a - T) / (a * L) ^ 2) a = (-2) * (a - T) / (a ^ 3 * L ^ 2) := by
  have hder : HasDerivAt (fun a ↦ (2 * a - T) / (a * L) ^ 2) _ a :=
    (((hasDerivAt_id' _).const_mul 2).sub_const T).fun_div (((hasDerivAt_id' _).mul_const L).fun_pow 2) (by positivity)
  rw [hder.deriv]
  field_simp
  ring

/-- With a mean acid count of T + q, the edge-position variance equals the quencher-free variance at the same threshold, 1/(TL²), times one minus the square of the quencher-to-acid ratio q/(T + q). -/
theorem edge_variance_in_terms_of_quencher_acid_ratio (q T L : ℝ) (hq : 0 < q) (hT : 0 < T) (hL : 0 < L) :
    (T + 2 * q) / ((T + q) ^ 2 * L ^ 2) = (1 - (q / (T + q)) ^ 2) / (T * L ^ 2) := by
  field_simp
  ring

/-- At fixed threshold, the derivative of the quencher-to-acid ratio q/(T + q) with respect to the mean quencher count q is T/(T + q)². -/
theorem deriv_quencher_acid_ratio_at_fixed_threshold (q T : ℝ) (hq : 0 < q) (hT : 0 < T) :
    deriv (fun q ↦ q / (T + q)) q = T / (T + q) ^ 2 := by
  have hder : HasDerivAt (fun q ↦ q / (T + q)) _ q :=
    (hasDerivAt_id' _).fun_div ((hasDerivAt_id' _).const_add T) (by positivity)
  rw [hder.deriv]
  ring

end EdgePositionNoiseInAPhotoresist
